import Mathlib

/-!
# Growth parabola of a triangular stacking fault in a SiC body diode

A stacking fault grows between two partial dislocations in the drift layer of a SiC diode. Initially both lie on one line of length ls, which crosses the layer along the steepest slope of the glide plane. One stays put; the other glides sideways at constant speed vs, remaining parallel to that line, with its upper end on the surface. Its lower end leaves a straight immobile partial rising towards the surface at the acute angle ph to the initial line. Nothing else moves. Lengths and areas are measured in the glide plane; tt is time.

The immobile partial meets the surface at distance x_s = ls·tan ph, at the saturation time t_s = x_s/vs. Until then the fault area follows the parabola P(tt) = ls·vs·tt − (vs·tt)²/(2 tan ph). Afterwards it stays at the triangle area A_s = ls²·tan ph/2, whereas P falls.
-/

open Real

namespace GrowthParabolaOfATriangularStacking

/-- The time derivative of the parabola P vanishes at the saturation time t_s = ls·tan ph/vs: adding it to ls·vs leaves ls·vs unchanged. -/
theorem growth_parabola_slope_zero_at_saturation_time (ls vs ph : ℝ) (hls : 0 < ls) (hvs : 0 < vs) (hph : 0 < ph) (hne : 2 * tan ph ≠ 0) :
    deriv (fun tt ↦ ls * vs * tt - (vs * tt) ^ 2 / (2 * tan ph)) (ls * tan ph / vs) + ls * vs = ls * vs := by
  have hder : HasDerivAt (fun tt ↦ ls * vs * tt - (vs * tt) ^ 2 / (2 * tan ph)) _ (ls * tan ph / vs) :=
    ((hasDerivAt_id' _).const_mul (ls * vs)).fun_sub ((((hasDerivAt_id' _).const_mul vs).fun_pow 2).div_const (2 * tan ph))
  rw [hder.deriv]
  grind

/-- The parabola P equals the saturated area A_s minus (vs·tt − x_s)²/(2 tan ph), where x_s = ls·tan ph. -/
theorem growth_parabola_vertex_form (ls vs tt ph : ℝ) (hls : 0 < ls) (hvs : 0 < vs) (htt : 0 < tt) (hph : 0 < ph)
    (hne : 2 * tan ph ≠ 0) :
    ls * vs * tt - (vs * tt) ^ 2 / (2 * tan ph) = ls ^ 2 * tan ph / 2 - (vs * tt - ls * tan ph) ^ 2 / (2 * tan ph) := by
  grind

/-- In terms of the reduced time τ = tt/t_s = vs·tt/(ls·tan ph), the parabola is P = A_s·[1 − (τ − 1)²]. -/
theorem growth_parabola_in_reduced_time (ls vs tt ph : ℝ) (hls : 0 < ls) (hvs : 0 < vs) (htt : 0 < tt) (hph : 0 < ph)
    (hne : 2 * tan ph ≠ 0) (hne1 : ls * tan ph ≠ 0) :
    ls * vs * tt - (vs * tt) ^ 2 / (2 * tan ph) = ls ^ 2 * tan ph / 2 * (1 - (vs * tt / (ls * tan ph) - 1) ^ 2) := by
  grind

end GrowthParabolaOfATriangularStacking
